import Mathlib

/-!
# Shot noise in a flash-array dot product: steps in electron counting and channel diffusion

A flash array computes a dot product by collecting its cells' subthreshold charge; two models describe the noise.

Counting: electrons cross independently, giving Poisson counts. A generating function (variable z) has the mean as its derivative at z = 1. The mean count is a; for independent forward and backward streams the means are ap and am, and mean2 is the mean net count.

Diffusion: non-degenerate electrons with diffusion coefficient Dn cross a flat-potential channel of length Lc; x is distance from the source. Their number per unit length is n0 at the source and n0·exp(−u) at the drain, where u = q·V_DS/kT, with elementary charge q, drain–source voltage V_DS and thermal energy kT. Ich is the mean current, positive for source-to-drain electron flow. A slice of length dx carries Nyquist noise. Current is integrated for time t; y = πft at frequency f.
-/

open Real

namespace ShotNoiseInAFlashArray

/-- The Poisson generating function exp(a(z − 1)) has derivative a at z = 1, which is the mean electron count. -/
theorem poisson_mean_from_generating_function (a : ℝ) (ha : 0 < a) :
    deriv (fun z ↦ exp (a * (z - 1))) 1 = a := by
  have hder : HasDerivAt (fun z ↦ exp (a * (z - 1))) _ 1 :=
    (((hasDerivAt_id' _).sub_const 1).const_mul a).exp
  rw [hder.deriv]
  norm_num

/-- The mean net count, defined as the derivative at z = 1 of the two-stream generating function exp(ap(z − 1) + am(1/z − 1)), equals ap − am. -/
theorem mean_net_count_eq_forward_minus_backward (ap am mean2 : ℝ) (hap : 0 < ap) (ham : 0 < am)
    (emean2 : mean2 = deriv (fun z ↦ exp (ap * (z - 1) + am * (1 / z - 1))) 1) :
    mean2 = ap - am := by
  subst emean2
  have hder : HasDerivAt (fun z ↦ exp (ap * (z - 1) + am * (1 / z - 1))) _ 1 :=
    ((((hasDerivAt_id' _).sub_const 1).const_mul ap).fun_add ((((hasDerivAt_const _ 1).fun_div (hasDerivAt_id' _) (by positivity)).sub_const 1).const_mul am)).exp
  rw [hder.deriv]
  simp
  ring

/-- At the drain, x = Lc, the linear density profile n0(1 − (1 − exp(−u))x/Lc) takes the value n0·exp(−u). -/
theorem linear_density_profile_meets_drain_value (u n0 Lc : ℝ) (hu : 0 < u) (hn0 : 0 < n0) (hLc : 0 < Lc) :
    n0 * (1 - (1 - exp (-u)) * Lc / Lc) = n0 * exp (-u) := by
  field_simp
  ring

/-- For the linear density profile n(x) = n0(1 − (1 − exp(−u))x/Lc), the diffusion current Ich = −q·Dn·dn/dx equals q·Dn·n0(1 − exp(−u))/Lc, independent of x. -/
theorem diffusion_current_of_linear_profile (u q Dn n0 Lc x Ich : ℝ) (hu : 0 < u) (hq : 0 < q) (hDn : 0 < Dn) (hn0 : 0 < n0)
    (hLc : 0 < Lc) (hx : 0 < x)
    (eIch : Ich = (-q) * Dn * deriv (fun x ↦ n0 * (1 - (1 - exp (-u)) * x / Lc)) x) :
    Ich = q * Dn * n0 * (1 - exp (-u)) / Lc := by
  subst eIch
  have hder : HasDerivAt (fun x ↦ n0 * (1 - (1 - exp (-u)) * x / Lc)) _ x :=
    ((((hasDerivAt_id' _).const_mul (1 - exp (-u))).div_const Lc).const_sub 1).const_mul n0
  rw [hder.deriv]
  ring

/-- For a slice of length dx at density n0, inserting the Einstein mobility μ = q·Dn/kT into the Nyquist spectral density 4kT·q·μ·n0/dx gives 4q²·Dn·n0/dx. -/
theorem thermal_energy_cancels_in_slice_nyquist_noise (q Dn n0 kT dx : ℝ) (hq : 0 < q) (hDn : 0 < Dn) (hn0 : 0 < n0) (hkT : 0 < kT)
    (hdx : 0 < dx) :
    4 * kT * q * (q * Dn / kT) * n0 / dx = 4 * q ^ 2 * Dn * n0 / dx := by
  field_simp

/-- The integrator's squared frequency response sin²(πft)/(πf)², evaluated at f = y/(πt) and multiplied by the change-of-variable factor 1/(πt), equals (t/π)·sin²(y)/y². -/
theorem integrator_response_change_of_variable (t y : ℝ) (ht : 0 < t) (hy : 0 < y) :
    (sin (π * (y / (π * t)) * t)) ^ 2 / (π * (y / (π * t))) ^ 2 / (π * t) = t / π * (sin y) ^ 2 / y ^ 2 := by
  field_simp

end ShotNoiseInAFlashArray
